import Mathlib

/-!
# The gapless branch of a current-carrying BCS superconductor in three dimensions

A clean three-dimensional BCS superconductor with a parabolic band flows uniformly with superfluid velocity vₛ at zero temperature. It is treated in weak-coupling mean-field theory, without the current's magnetic field. Let x = p_F·vₛ, with p_F the Fermi momentum; Δ is the order parameter and Δ₀ the gap at rest. For x > Δ, quasiparticles fill a pocket of directions opposite to the flow. The variable s = √(1 − Δ²/x²) is the sine of this pocket's angular half-width; the gapless branch has 0 < s < 1.

Two results are taken as given. The gap equation yields x/Δ₀ = exp(s)/(1 + s). The energy per volume, measured from the normal Fermi sea at rest, is w = N₀[x²(1 − s³)/3 − Δ²/2], where N₀ is the normal density of states per spin and volume at the Fermi level, and Δ² = x²(1 − s²).
-/

open Real

namespace TheGaplessBranchOfACurrent

/-- For s > 0, the logarithmic derivative with respect to s of the reduced flow parameter x/Δ₀ = exp(s)/(1 + s) equals s/(1 + s). -/
theorem log_derivative_of_flow_parameter (s : ℝ) (hs : 0 < s) :
    deriv (fun s ↦ exp s / (1 + s)) s / (exp s / (1 + s)) = s / (1 + s) := by
  have hder : HasDerivAt (fun s ↦ exp s / (1 + s)) _ s :=
    (hasDerivAt_id' _).exp.fun_div ((hasDerivAt_id' _).const_add 1) (by positivity)
  rw [hder.deriv]
  field_simp
  ring

/-- For s > 0, the expression (1 − s³)/3 − (1 − s²)/2 for the reduced energy w/(N₀x²) of the gapless branch equals −(1 − s)²(1 + 2s)/6. -/
theorem gapless_branch_energy_factorization (s : ℝ) (hs : 0 < s) :
    (1 - s ^ 3) / 3 - (1 - s ^ 2) / 2 = (-(1 - s) ^ 2) * (1 + 2 * s) / 6 := by
  ring

end TheGaplessBranchOfACurrent
